import Mathlib

/-!
# Laboratory momentum under shear and the substrate force of an adatom chain

Two damped classical models are considered. In the first, particles at (x1, y1) and (x2, y2) have mass ms and the example pair potential r⁴, r being their distance. The streaming velocity along x is gs·y, with shear rate gs, and als is a constant friction coefficient. Particle 1 has momentum (px1, py1) relative to the stream, and Fx is the x component of the pair force on it. The SLLOD equations are assumed: dpx1/dt = Fx − gs·py1 − als·px1 and dy1/dt = py1/ms. Its laboratory momentum along x is px1 + ms·gs·y1.

In the second model, a Frenkel–Kontorova chain, an adatom at position xs feels the substrate potential (gs/2)(1 − cos(2π·xs/w)). Here gs is the barrier height and w is the substrate period.
-/

open Real

namespace LaboratoryMomentumUnderShearAndThe

/-- The SLLOD expression for dpx1/dt + ms·gs·dy1/dt equals the pair force Fx, plus an extra force als·ms·gs·y1, minus als times the laboratory momentum px1 + ms·gs·y1. -/
theorem sllod_rate_in_terms_of_laboratory_momentum (x1 y1 x2 y2 px1 py1 ms gs als Fx : ℝ) (hms : 0 < ms) (hgs : 0 < gs) (hals : 0 < als)
    (eFx : Fx = -deriv (fun x1 ↦ ((x1 - x2) ^ 2 + (y1 - y2) ^ 2) ^ 2) x1) :
    Fx - gs * py1 - als * px1 + ms * gs * (py1 / ms) = Fx + als * ms * gs * y1 - als * (px1 + ms * gs * y1) := by
  subst eFx
  have hder : HasDerivAt (fun x1 ↦ ((x1 - x2) ^ 2 + (y1 - y2) ^ 2) ^ 2) _ x1 :=
    ((((hasDerivAt_id' _).sub_const x2).fun_pow 2).add_const ((y1 - y2) ^ 2)).fun_pow 2
  rw [hder.deriv]
  field_simp
  ring

/-- The derivative of the substrate potential with respect to the adatom position xs is (π·gs/w)·sin(2π·xs/w). Its amplitude is π times the barrier height divided by the period. -/
theorem substrate_potential_slope_is_sinusoidal (xs gs w : ℝ) (hgs : 0 < gs) (hw : 0 < w) :
    deriv (fun xs ↦ gs / 2 * (1 - cos (2 * π * xs / w))) xs = π * gs / w * sin (2 * π * xs / w) := by
  have hder : HasDerivAt (fun xs ↦ gs / 2 * (1 - cos (2 * π * xs / w))) _ xs :=
    ((((hasDerivAt_id' _).const_mul (2 * π)).div_const w).cos.const_sub 1).const_mul (gs / 2)
  rw [hder.deriv]
  ring

end LaboratoryMomentumUnderShearAndThe
